import Mathlib

/-!
# Heralded single photons from a pair source with a storage loop

A photon-pair source emits a two-mode squeezed vacuum into one signal mode and one idler mode in each of a series of independent time bins. The mean pair number per bin is m, and the probability of exactly one pair is m/(1 + m)². A perfect number-resolving idler detector heralds exactly these single pairs.

The signal photon from the latest herald is kept in a storage loop, whose delay equals the bin period. In the loss formula, p is the herald probability per bin, q = 1 − p is the probability of no herald, and y is the fraction lost per pass through the loop, so that 1 − y is transmitted. Switching and the path outside the loop are lossless. With an unlimited number of bins, the probability of supplying a photon is taken as p/(1 − q(1 − y)).
-/

open Real

namespace HeraldedSinglePhotonsFromAPair

/-- The single-pair probability m/(1 + m)² differs from 1/4 by exactly (1 − m)²/(4(1 + m)²), for any positive mean pair number m. -/
theorem quarter_sub_single_pair_probability (m : ℝ) (hm : 0 < m) :
    1 / 4 - m / (1 + m) ^ 2 = (1 - m) ^ 2 / (4 * (1 + m) ^ 2) := by
  field_simp
  ring

/-- For a herald probability of 1/4 per bin, the success probability with unlimited bins, p/(1 − q(1 − y)), equals 1/(1 + 3y), where y is the loss per pass. -/
theorem unlimited_bin_success_at_quarter_herald_probability (y p q : ℝ) (hy : 0 < y) (hne : 1 - q * (1 - y) ≠ 0) (ep : p = 1 / 4) (eq : q = 1 - p) :
    p / (1 - q * (1 - y)) = 1 / (1 + 3 * y) := by
  subst eq ep
  grind

end HeraldedSinglePhotonsFromAPair
